import Mathlib

/-!
# Temperature coefficient of the antimony fraction in GaAs₁₋ₓSbₓ as a regular solution

GaAs₁₋ₓSbₓ, with antimony fraction x, is modelled as a regular solution in exchange equilibrium with ideal As₄/Sb₄ vapour at absolute temperature T. Hs is the standard molar enthalpy of GaAs + ¼Sb₄ → GaSb + ¼As₄ and Ws the regular-solution parameter, both constant and positive. Rs is the gas constant, and qs the surface pressure ratio Sb₄/As₄ relative to a reference. The premises are that equilibrium keeps

Φ = ln(x/(1−x)) + (Hs+Ws(1−2x))/(Rs·T) − ¼ln(qs)

constant, and that the resulting temperature coefficient dx/dT at fixed qs is

msym = x(1−x)(Hs+Ws(1−2x))/(Rs·T²[1−2Ws·x(1−x)/(Rs·T)]).

Two perturbations are considered. The true surface ratio may equal the recorded one times the drift factor exp[−Es(1/(Rs·T)−1/(Rs·Tr))], with constant energy Es and operating temperature Tr. Strain on a substrate matched at composition xo may add Bs(x−xo)² to the molar Gibbs energy, with constant Bs.
-/

open Real

namespace TemperatureCoefficientOfTheAntimonyFraction

/-- At x = 1/2, the expression for the temperature coefficient reduces to Hs/(4Rs·T(T − Tc)), for T different from the critical temperature Tc = Ws/(2Rs). -/
theorem temperature_coefficient_at_half_composition (T Hs Ws Rs : ℝ) (hT : 0 < T) (hHs : 0 < Hs) (hWs : 0 < Ws) (hRs : 0 < Rs)
    (hne : Rs * T ^ 2 * (1 - 2 * Ws * (1 / 2) * (1 - 1 / 2) / (Rs * T)) ≠ 0)
    (hne1 : 4 * Rs * T * (T - Ws / (2 * Rs)) ≠ 0) :
    1 / 2 * (1 - 1 / 2) * (Hs + Ws * (1 - 2 * (1 / 2))) / (Rs * T ^ 2 * (1 - 2 * Ws * (1 / 2) * (1 - 1 / 2) / (Rs * T))) = Hs / (4 * Rs * T * (T - Ws / (2 * Rs))) := by
  field_simp
  ring

/-- The derivative of the temperature coefficient msym with respect to Hs, divided by msym, is 1/(Hs + Ws(1 − 2x)), the reciprocal of the exchange enthalpy in the alloy. This holds where msym is defined and nonzero. -/
theorem relative_sensitivity_of_coefficient_to_enthalpy (x T Hs Ws Rs msym : ℝ) (hx : 0 < x) (hT : 0 < T) (hHs : 0 < Hs) (hWs : 0 < Ws)
    (hRs : 0 < Rs) (hne : Rs * T ^ 2 * (1 - 2 * Ws * x * (1 - x) / (Rs * T)) ≠ 0)
    (hne1 : msym ≠ 0) (hne2 : Hs + Ws * (1 - 2 * x) ≠ 0)
    (emsym : msym = x * (1 - x) * (Hs + Ws * (1 - 2 * x)) / (Rs * T ^ 2 * (1 - 2 * Ws * x * (1 - x) / (Rs * T)))) :
    deriv (fun Hs ↦ x * (1 - x) * (Hs + Ws * (1 - 2 * x)) / (Rs * T ^ 2 * (1 - 2 * Ws * x * (1 - x) / (Rs * T)))) Hs / msym = 1 / (Hs + Ws * (1 - 2 * x)) := by
  subst emsym
  have hder : HasDerivAt (fun Hs ↦ x * (1 - x) * (Hs + Ws * (1 - 2 * x)) / (Rs * T ^ 2 * (1 - 2 * Ws * x * (1 - x) / (Rs * T)))) _ Hs :=
    (((hasDerivAt_id' _).add_const (Ws * (1 - 2 * x))).const_mul (x * (1 - x))).div_const (Rs * T ^ 2 * (1 - 2 * Ws * x * (1 - x) / (Rs * T)))
  rw [hder.deriv]
  grind

/-- The logarithm of the drift factor between the true and the recorded surface ratio has the derivative Es/(Rs·T²) with respect to T. -/
theorem temperature_derivative_of_log_drift_factor (T Rs Es Tr : ℝ) (hT : 0 < T) (hRs : 0 < Rs) (hEs : 0 < Es) (hTr : 0 < Tr) :
    deriv (fun T ↦ (-Es) * (1 / (Rs * T) - 1 / (Rs * Tr))) T = Es / (Rs * T ^ 2) := by
  have hder : HasDerivAt (fun T ↦ (-Es) * (1 / (Rs * T) - 1 / (Rs * Tr))) _ T :=
    (((hasDerivAt_const _ 1).fun_div ((hasDerivAt_id' _).const_mul Rs) (by positivity)).sub_const (1 / (Rs * Tr))).const_mul (-Es)
  rw [hder.deriv]
  field_simp
  ring

/-- The derivative of the elastic energy Bs(x − xo)² with respect to x is the constant Bs(1 − 2xo) minus Bs(1 − 2x), a term of the same form as the regular-solution term Ws(1 − 2x). -/
theorem slope_of_elastic_energy (x Bs xo : ℝ) (hx : 0 < x) (hBs : 0 < Bs) (hxo : 0 < xo) :
    deriv (fun x ↦ Bs * (x - xo) ^ 2) x = Bs * (1 - 2 * xo) - Bs * (1 - 2 * x) := by
  have hder : HasDerivAt (fun x ↦ Bs * (x - xo) ^ 2) _ x :=
    (((hasDerivAt_id' _).sub_const xo).fun_pow 2).const_mul Bs
  rw [hder.deriv]
  ring

/-- The quotient −(∂Φ/∂T)/(qs·∂Φ/∂qs), which expresses the change of ln qs per unit temperature needed to hold x fixed, equals −4(Hs + Ws(1 − 2x))/(Rs·T²). -/
theorem log_vapour_ratio_slope_at_fixed_composition (x T Hs Ws Rs qs : ℝ) (hx : 0 < x) (hT : 0 < T) (hHs : 0 < Hs) (hWs : 0 < Ws)
    (hRs : 0 < Rs) (hqs : 0 < qs)
    (hne : qs * deriv (fun qs ↦ log (x / (1 - x)) + (Hs + Ws * (1 - 2 * x)) / (Rs * T) - log qs / 4) qs ≠ 0)
    (hne1 : 1 - x ≠ 0) :
    (-deriv (fun T ↦ log (x / (1 - x)) + (Hs + Ws * (1 - 2 * x)) / (Rs * T) - log qs / 4) T) / (qs * deriv (fun qs ↦ log (x / (1 - x)) + (Hs + Ws * (1 - 2 * x)) / (Rs * T) - log qs / 4) qs) = (-4) * (Hs + Ws * (1 - 2 * x)) / (Rs * T ^ 2) := by
  have hder1 : HasDerivAt (fun T ↦ log (x / (1 - x)) + (Hs + Ws * (1 - 2 * x)) / (Rs * T) - log qs / 4) _ T :=
    (((hasDerivAt_const _ (Hs + Ws * (1 - 2 * x))).fun_div ((hasDerivAt_id' _).const_mul Rs) (by positivity)).const_add (log (x / (1 - x)))).sub_const (log qs / 4)
  have hder2 : HasDerivAt (fun qs ↦ log (x / (1 - x)) + (Hs + Ws * (1 - 2 * x)) / (Rs * T) - log qs / 4) _ qs :=
    (((hasDerivAt_id' _).log (by positivity)).div_const 4).const_sub (log (x / (1 - x)) + (Hs + Ws * (1 - 2 * x)) / (Rs * T))
  rw [hder1.deriv, hder2.deriv]
  field_simp
  ring

end TemperatureCoefficientOfTheAntimonyFraction
